import Mathlib

/-!
# Capacitance matrix: a concentric sphere and shell, and a via beside a floating line

Conductors are equipotentials in a linear dielectric, with charges Qᵢ = Σⱼ CᵢⱼVⱼ.

First, a sphere (conductor 1) of radius ra lies inside a concentric shell (conductor 2) of inner radius rb, with uniform permittivity ep between them. At radius r, u₂(r) = 1 − ra(rb − r)/(r(rb − ra)) is the potential that is 0 on the sphere and 1 on the shell.

Second, a via stands beside a line above a grounded substrate. Three readings give the supplied charge per volt: x1 with the via driven and the line grounded, x2 with the line driven and the via grounded, x3 with both tied and driven. The via–line branch capacitance is c₁₂ = (x1 + x2 − x3)/2, and q = c₁₂/x2. With the line floating and uncharged, the via's capacitance is C_f = x1 − (x1 + x2 − x3)²/(4·x2).
-/

open Real

namespace CapacitanceMatrixAConcentricSphereAnd

/-- The Gauss's-law expression for the matrix element C₁₂, namely −ep times the sphere's area 4π·ra² times the radial derivative of u₂ at r = ra, equals −4π·ep·ra·rb/(rb − ra). -/
theorem sphere_shell_off_diagonal_capacitance (ra rb ep : ℝ) (hra : 0 < ra) (hrb : 0 < rb) (hep : 0 < ep) (hne : ra * (rb - ra) ≠ 0)
    (hne1 : rb - ra ≠ 0) :
    (-ep) * 4 * π * ra ^ 2 * deriv (fun r ↦ 1 - ra * (rb - r) / (r * (rb - ra))) ra = (-4) * π * ep * ra * rb / (rb - ra) := by
  have hder : HasDerivAt (fun r ↦ 1 - ra * (rb - r) / (r * (rb - ra))) _ ra :=
    ((((hasDerivAt_id' _).const_sub rb).const_mul ra).fun_div ((hasDerivAt_id' _).mul_const (rb - ra)) (by positivity)).const_sub 1
  rw [hder.deriv]
  field_simp
  ring

/-- The derivative of C_f with respect to the via reading x1, with the other two readings fixed, is 1 − q. -/
theorem floating_capacitance_deriv_via_reading (x1 x2 x3 q : ℝ) (hx1 : 0 < x1) (hx2 : 0 < x2) (hx3 : 0 < x3)
    (eq : q = (x1 + x2 - x3) / (2 * x2)) :
    deriv (fun x1 ↦ x1 - (x1 + x2 - x3) ^ 2 / (4 * x2)) x1 = 1 - q := by
  subst eq
  have hder : HasDerivAt (fun x1 ↦ x1 - (x1 + x2 - x3) ^ 2 / (4 * x2)) _ x1 :=
    (hasDerivAt_id' _).fun_sub (((((hasDerivAt_id' _).add_const x2).sub_const x3).fun_pow 2).div_const (4 * x2))
  rw [hder.deriv]
  ring

/-- The derivative of C_f with respect to the line reading x2, with the other two readings fixed, is −q(1 − q). -/
theorem floating_capacitance_deriv_line_reading (x1 x2 x3 q : ℝ) (hx1 : 0 < x1) (hx2 : 0 < x2) (hx3 : 0 < x3)
    (eq : q = (x1 + x2 - x3) / (2 * x2)) :
    deriv (fun x2 ↦ x1 - (x1 + x2 - x3) ^ 2 / (4 * x2)) x2 = (-q) * (1 - q) := by
  subst eq
  have hder : HasDerivAt (fun x2 ↦ x1 - (x1 + x2 - x3) ^ 2 / (4 * x2)) _ x2 :=
    (((((hasDerivAt_id' _).const_add x1).sub_const x3).fun_pow 2).fun_div ((hasDerivAt_id' _).const_mul 4) (by positivity)).const_sub x1
  rw [hder.deriv]
  field_simp
  ring

/-- The derivative of C_f with respect to the tied reading x3, with the other two readings fixed, is q. -/
theorem floating_capacitance_deriv_tied_reading (x1 x2 x3 q : ℝ) (hx1 : 0 < x1) (hx2 : 0 < x2) (hx3 : 0 < x3)
    (eq : q = (x1 + x2 - x3) / (2 * x2)) :
    deriv (fun x3 ↦ x1 - (x1 + x2 - x3) ^ 2 / (4 * x2)) x3 = q := by
  subst eq
  have hder : HasDerivAt (fun x3 ↦ x1 - (x1 + x2 - x3) ^ 2 / (4 * x2)) _ x3 :=
    ((((hasDerivAt_id' _).const_sub (x1 + x2)).fun_pow 2).div_const (4 * x2)).const_sub x1
  rw [hder.deriv]
  ring

end CapacitanceMatrixAConcentricSphereAnd
